import Mathlib

/-!
# Resistive cutoff and self-resonance of an Esaki diode model

An Esaki diode biased in its negative-differential-resistance region is described by a small-signal model. A junction resistance −R lies in parallel with a capacitance C, and this pair is in series with a resistance r and a lead inductance L. R, r, C and L are positive and independent of frequency and amplitude.

Two squared angular frequencies follow from the terminal impedance. The resistive cutoff, where the real part of the impedance vanishes, has ω_r² = (R/r − 1)/(RC)², for R > r. The self-resonance, where the imaginary part vanishes at nonzero frequency, has ω_x² = 1/(LC) − 1/(RC)², for R²C > L. The theorems concern these two expressions.
-/

open Real

namespace ResistiveCutoffAndSelfResonanceOf

/-- The difference ω_x² − ω_r² between the squared angular frequencies of self-resonance and resistive cutoff equals (rRC − L)/(rRLC²). -/
theorem self_resonance_sq_sub_resistive_cutoff_sq (R r L C : ℝ) (hR : 0 < R) (hr : 0 < r) (hL : 0 < L) (hC : 0 < C) :
    1 / (L * C) - 1 / (R * C) ^ 2 - (R / r - 1) / (R * C) ^ 2 = (r * R * C - L) / (r * R * L * C ^ 2) := by
  field_simp
  ring

/-- With r and C held fixed, the derivative of the squared angular cutoff frequency ω_r² with respect to R is (2r − R)/(rC²R³). -/
theorem deriv_resistive_cutoff_sq_wrt_negative_resistance_magnitude (R r C : ℝ) (hR : 0 < R) (hr : 0 < r) (hC : 0 < C) :
    deriv (fun R ↦ (R / r - 1) / (R * C) ^ 2) R = (2 * r - R) / (r * C ^ 2 * R ^ 3) := by
  have hder : HasDerivAt (fun R ↦ (R / r - 1) / (R * C) ^ 2) _ R :=
    (((hasDerivAt_id' _).div_const r).sub_const 1).fun_div (((hasDerivAt_id' _).mul_const C).fun_pow 2) (by positivity)
  rw [hder.deriv]
  field_simp
  ring

/-- At R = 2r, the squared angular cutoff frequency ω_r² equals 1/(2rC)². -/
theorem resistive_cutoff_sq_at_twice_series_resistance (r C : ℝ) (hr : 0 < r) (hC : 0 < C) :
    (2 * r / r - 1) / (2 * r * C) ^ 2 = 1 / (2 * r * C) ^ 2 := by
  field_simp
  ring

end ResistiveCutoffAndSelfResonanceOf
